import Mathlib

/-!
# Gaussian exponents in the electron-repulsion integral

An electron-repulsion integral contains four primitive Gaussians centred on the x axis, one pair per electron (atomic units). In one pair, al and be are the positive exponents, Ac and Bc the centres, and xs is the electron's x coordinate. Each pair merges into one Gaussian, with exponent pp and centre Pc for electron 1, and qq and Qc for electron 2. The reduced exponent is mu = pp·qq/(pp + qq).

The Coulomb factor is written as 1/r₁₂ = (2/√π)∫₀^∞ exp(−w²r₁₂²) dw. The symbol w2 stands for w², and the variable t is defined by t² = w2/(mu + w2). At fixed w the electrons' x coordinates are jointly normal, with means m1 and m2. The expressions for these means are taken as premises.
-/

open Real

namespace GaussianExponentsInTheElectronRepulsion

/-- For two Gaussians, al·(xs − Ac)² + be·(xs − Bc)² equals al + be times the squared distance of xs from the weighted centre (al·Ac + be·Bc)/(al + be), plus the constant al·be·(Ac − Bc)²/(al + be). -/
theorem gaussian_pair_completed_square (al be xs Ac Bc : ℝ) (hal : 0 < al) (hbe : 0 < be) :
    al * (xs - Ac) ^ 2 + be * (xs - Bc) ^ 2 = (al + be) * (xs - (al * Ac + be * Bc) / (al + be)) ^ 2 + al * be * (Ac - Bc) ^ 2 / (al + be) := by
  field_simp
  ring

/-- For positive pp, qq and t with t² ≠ 1, and w2 = mu·t²/(1 − t²), the quadratic expression pp·(m1 − Pc)² + qq·(m2 − Qc)² + w2·(m1 − m2)² at the means m1 = Pc − mu·t²·(Pc − Qc)/pp and m2 = Qc + mu·t²·(Pc − Qc)/qq equals mu·(Pc − Qc)²·t². -/
theorem quadratic_exponent_at_the_means (pp qq Pc Qc t mu m1 m2 w2 : ℝ) (hpp : 0 < pp) (hqq : 0 < qq) (ht : 0 < t)
    (hne : 1 - t ^ 2 ≠ 0) (emu : mu = pp * qq / (pp + qq))
    (em1 : m1 = Pc - mu * t ^ 2 * (Pc - Qc) / pp)
    (em2 : m2 = Qc + mu * t ^ 2 * (Pc - Qc) / qq) (ew2 : w2 = mu * t ^ 2 / (1 - t ^ 2)) :
    pp * (m1 - Pc) ^ 2 + qq * (m2 - Qc) ^ 2 + w2 * (m1 - m2) ^ 2 = mu * (Pc - Qc) ^ 2 * t ^ 2 := by
  subst ew2 em2 em1 emu
  field_simp
  ring

end GaussianExponentsInTheElectronRepulsion
